import Mathlib

/-!
# Transmission moments of a phase-coherent disordered wire

A phase-coherent wire of length L and mean free path l lies between ideal leads and has N channels per spin, with N ≫ 1 and L ≪ Nl. It is modelled as a series of independent, weakly scattering slices that mix all channels isotropically. The variable u = 1 + L/l is the dimensionless length, equal to 1 at zero length.

The transmission eigenvalues τₙ belong to one spin species, and a and b are two different ones. The symbols m1, m2 and m3 are the means of Σ τₙ, Σ τₙ² and Σ τₙ³, each divided by N, to leading order in large N. The drift of such a sum is its mean rate of change with u. The difference m2 − m3 is proportional to the noise that Σ τₙ gains per unit u.
-/

open Real

namespace TransmissionMomentsOfAPhaseCoherent

/-- For two different positive transmission eigenvalues a and b, the pair term in the leading drift of Σ τₙ², multiplied by N, simplifies to 4ab(1 − a − b). -/
theorem second_moment_drift_pair_term (a b : ℝ) (ha : 0 < a) (hb : 0 < b) (hne : a - b ≠ 0) :
    4 * a * b * (a * (1 - a) - b * (1 - b)) / (a - b) = 4 * a * b * (1 - a - b) := by
  field_simp
  ring

/-- The mean transmission per channel m1 = 1/u satisfies the differential equation dm1/du = −m1² for u > 0. -/
theorem mean_transmission_solves_drift_equation (u m1 : ℝ) (hu : 0 < u) (em1 : m1 = 1 / u) :
    deriv (fun u ↦ 1 / u) u = -m1 ^ 2 := by
  subst em1
  have hder : HasDerivAt (fun u ↦ 1 / u) _ u :=
    (hasDerivAt_const _ 1).fun_div (hasDerivAt_id' _) (by positivity)
  rw [hder.deriv]
  ring

/-- With the given expressions for m2 and m3 as functions of u, the product u⁴(m2 − m3) equals 2u³/15 + 1/(5u²) − 1/(3u³). -/
theorem weighted_difference_of_second_and_third_moments (u m2 m3 : ℝ) (hu : 0 < u) (em2 : m2 = 2 / (3 * u) + 1 / (3 * u ^ 4))
    (em3 : m3 = 8 / (15 * u) + 1 / (3 * u ^ 4) - 1 / (5 * u ^ 6) + 1 / (3 * u ^ 7)) :
    u ^ 4 * (m2 - m3) = 2 * u ^ 3 / 15 + 1 / (5 * u ^ 2) - 1 / (3 * u ^ 3) := by
  subst em3 em2
  field_simp
  ring

end TransmissionMomentsOfAPhaseCoherent
